import Mathlib

/-!
# Thermal strain of a germanium film on a silicon wafer

A germanium film, strain-free at its growth temperature, cools on a thick silicon wafer that it does not deform. The dislocations at the interface stay unchanged. Temperatures are counted from room temperature: x is the current one, q the growth temperature. The free lattice parameters at x are latG (germanium) and latS (silicon), with values cG and cS at room temperature. They are modelled as exponentials whose linear expansion coefficients are gA + gB·x for germanium and sA + sB·x for silicon. So gA and sA are the coefficients at room temperature, gB and sB their slopes in temperature. The number cells is the ratio of silicon to germanium unit cells along the same length of interface, fixed by the strain-free state at q. The in-plane strain of the film at x, relative to free germanium at the same temperature, is path; positive values are tensile.
-/

open Real

namespace ThermalStrainOfAGermaniumFilm

/-- For the modelled free germanium lattice parameter, the derivative with respect to temperature divided by the lattice parameter itself is gA + gB·x. -/
theorem germanium_expansion_coefficient_is_linear (x cG gA gB latG : ℝ) (hx : 0 < x) (hcG : 0 < cG) (hgA : 0 < gA) (hgB : 0 < gB)
    (elatG : latG = cG * exp (gA * x + gB * x ^ 2 / 2)) :
    deriv (fun x ↦ cG * exp (gA * x + gB * x ^ 2 / 2)) x / latG = gA + gB * x := by
  subst elatG
  have hder : HasDerivAt (fun x ↦ cG * exp (gA * x + gB * x ^ 2 / 2)) _ x :=
    (((hasDerivAt_id' _).const_mul gA).fun_add ((((hasDerivAt_id' _).fun_pow 2).const_mul gB).div_const 2)).exp.const_mul cG
  rw [hder.deriv]
  field_simp
  ring

/-- For the modelled free silicon lattice parameter, the derivative with respect to temperature divided by the lattice parameter itself is sA + sB·x. -/
theorem silicon_expansion_coefficient_is_linear (x cS sA sB latS : ℝ) (hx : 0 < x) (hcS : 0 < cS) (hsA : 0 < sA) (hsB : 0 < sB)
    (elatS : latS = cS * exp (sA * x + sB * x ^ 2 / 2)) :
    deriv (fun x ↦ cS * exp (sA * x + sB * x ^ 2 / 2)) x / latS = sA + sB * x := by
  subst elatS
  have hder : HasDerivAt (fun x ↦ cS * exp (sA * x + sB * x ^ 2 / 2)) _ x :=
    (((hasDerivAt_id' _).const_mul sA).fun_add ((((hasDerivAt_id' _).fun_pow 2).const_mul sB).div_const 2)).exp.const_mul cS
  rw [hder.deriv]
  field_simp
  ring

/-- At a fixed growth temperature, the derivative of the film strain with respect to the current temperature is −(1 + strain) times the expansion coefficient of germanium minus that of silicon. -/
theorem strain_derivative_from_expansion_difference (x q cG cS gA gB sA sB cells latG latS path : ℝ) (hx : 0 < x) (hq : 0 < q) (hcG : 0 < cG)
    (hcS : 0 < cS) (hgA : 0 < gA) (hgB : 0 < gB) (hsA : 0 < sA) (hsB : 0 < sB)
    (ecells : cells = cG * exp (gA * q + gB * q ^ 2 / 2) / (cS * exp (sA * q + sB * q ^ 2 / 2)))
    (elatG : latG = cG * exp (gA * x + gB * x ^ 2 / 2))
    (elatS : latS = cS * exp (sA * x + sB * x ^ 2 / 2))
    (epath : path = cells * latS / latG - 1) :
    deriv (fun x ↦ cG * exp (gA * q + gB * q ^ 2 / 2) / (cS * exp (sA * q + sB * q ^ 2 / 2)) * (cS * exp (sA * x + sB * x ^ 2 / 2)) / (cG * exp (gA * x + gB * x ^ 2 / 2)) - 1) x = (-(1 + path)) * (gA + gB * x - sA - sB * x) := by
  subst epath elatS elatG ecells
  have hder : HasDerivAt (fun x ↦ cG * exp (gA * q + gB * q ^ 2 / 2) / (cS * exp (sA * q + sB * q ^ 2 / 2)) * (cS * exp (sA * x + sB * x ^ 2 / 2)) / (cG * exp (gA * x + gB * x ^ 2 / 2)) - 1) _ x :=
    ((((((hasDerivAt_id' _).const_mul sA).fun_add ((((hasDerivAt_id' _).fun_pow 2).const_mul sB).div_const 2)).exp.const_mul cS).const_mul (cG * exp (gA * q + gB * q ^ 2 / 2) / (cS * exp (sA * q + sB * q ^ 2 / 2)))).fun_div ((((hasDerivAt_id' _).const_mul gA).fun_add ((((hasDerivAt_id' _).fun_pow 2).const_mul gB).div_const 2)).exp.const_mul cG) (by positivity)).sub_const 1
  rw [hder.deriv]
  field_simp
  ring

end ThermalStrainOfAGermaniumFilm
